import Mathlib

/-!
# Slopes of the switched fraction in a ferroelectric film with Lorentzian log switching times

A polycrystalline Hf₀.₅Zr₀.₅O₂ capacitor is modelled as many independent regions with equal shares of the switchable polarisation, all initially pointing against the field of a rectangular pulse of length t. Each region flips abruptly at its own time τ and stays flipped. With times in one fixed unit, log₁₀ τ is assumed to have a Lorentzian distribution with centre log₁₀ t₁. In the theorems, b > 0 is its half-width at half-maximum in decades, and z = log₁₀(t/t₁) is the logarithmic pulse length relative to the centre. The regions with τ ≤ t have flipped, so integrating the distribution gives the switched fraction p = 1/2 + arctan(z/b)/π. The theorems take this expression as given and differentiate it, either with respect to z at fixed b or with respect to b at fixed z.
-/

open Real

namespace SlopesOfTheSwitchedFractionIn

/-- At fixed half-width b, the derivative of the switched fraction with respect to the logarithmic pulse length z is the Lorentzian b/(π(z² + b²)). -/
theorem switched_fraction_deriv_log_pulse_length (z b : ℝ) (hb : 0 < b) (hne : π * (z ^ 2 + b ^ 2) ≠ 0) :
    deriv (fun z ↦ 1 / 2 + arctan (z / b) / π) z = b / (π * (z ^ 2 + b ^ 2)) := by
  have hder : HasDerivAt (fun z ↦ 1 / 2 + arctan (z / b) / π) _ z :=
    (((hasDerivAt_id' _).div_const b).arctan.div_const π).const_add (1 / 2)
  rw [hder.deriv]
  field_simp
  ring

/-- At z = 0, where the pulse length equals t₁, the slope of the switched fraction with respect to z is 1/(πb) per decade. -/
theorem switched_fraction_slope_at_centre (b : ℝ) (hb : 0 < b) :
    deriv (fun z ↦ 1 / 2 + arctan (z / b) / π) 0 = 1 / (π * b) := by
  have hder : HasDerivAt (fun z ↦ 1 / 2 + arctan (z / b) / π) _ 0 :=
    (((hasDerivAt_id' _).div_const b).arctan.div_const π).const_add (1 / 2)
  rw [hder.deriv]
  ring

/-- At fixed logarithmic pulse length z, the derivative of the switched fraction with respect to the half-width b is −z/(π(z² + b²)). -/
theorem switched_fraction_deriv_half_width (z b : ℝ) (hb : 0 < b) (hne : π * (z ^ 2 + b ^ 2) ≠ 0) :
    deriv (fun b ↦ 1 / 2 + arctan (z / b) / π) b = (-z) / (π * (z ^ 2 + b ^ 2)) := by
  have hder : HasDerivAt (fun b ↦ 1 / 2 + arctan (z / b) / π) _ b :=
    (((hasDerivAt_const _ z).fun_div (hasDerivAt_id' _) (by positivity)).arctan.div_const π).const_add (1 / 2)
  rw [hder.deriv]
  field_simp
  ring

end SlopesOfTheSwitchedFractionIn
